import Mathlib

/-!
# Filling of oxide traps by tunnelling from silicon

Electrons tunnel from silicon into initially empty oxide traps, without re-emission. After time z, a trap's filled fraction is 1 − exp(−z/τ). Its time constant τ is b in the first theorem and 1/y in the third. τ grows exponentially with depth, and the front is the depth where τ equals the elapsed time.

In the second theorem, the oxide is a single layer and w is 2κ times the depth measured from the front, with κ the decay constant of the wave amplitude. The filled fraction is then 1 − exp(−exp(−w)).

In the last theorem, an interlayer of thickness b lies between silicon and a film containing the front. The amplitude decay constants are q1 in the interlayer and q2 in the film. L is ln(t/τ₀), with t the elapsed time and τ₀ the time constant at the silicon surface, shared as prefactor by both layers. Only the WKB exponent is kept.
-/

open Real

namespace FillingOfOxideTrapsByTunnelling

/-- The filled fraction of a trap grows at the rate exp(−z/b)/b, which is the unfilled fraction divided by the time constant. -/
theorem deriv_filled_fraction_wrt_time (z b : ℝ) (hz : 0 < z) (hb : 0 < b) :
    deriv (fun z ↦ 1 - exp ((-z) / b)) z = exp ((-z) / b) / b := by
  have hder : HasDerivAt (fun z ↦ 1 - exp ((-z) / b)) _ z :=
    ((hasDerivAt_id' _).fun_neg.div_const b).exp.const_sub 1
  rw [hder.deriv]
  ring

/-- The derivative of the filling profile's steepness exp(−w)·exp(−exp(−w)) with respect to the scaled distance w equals that steepness times exp(−w) − 1. -/
theorem deriv_filling_profile_steepness (w : ℝ) :
    deriv (fun w ↦ exp (-w) * exp (-exp (-w))) w = exp (-w) * exp (-exp (-w)) * (exp (-w) - 1) := by
  have hder : HasDerivAt (fun w ↦ exp (-w) * exp (-exp (-w))) _ w :=
    (hasDerivAt_id' _).fun_neg.exp.fun_mul (hasDerivAt_id' _).fun_neg.exp.fun_neg.exp
  rw [hder.deriv]
  ring

/-- Time multiplied by the time derivative of a trap's filled fraction equals u·exp(−u), where u = z·y is the time divided by the trap's time constant. -/
theorem time_mul_deriv_filled_fraction (y z : ℝ) (hy : 0 < y) (hz : 0 < z) :
    z * deriv (fun z ↦ 1 - exp ((-z) * y)) z = z * y * exp ((-z) * y) := by
  have hder : HasDerivAt (fun z ↦ 1 - exp ((-z) * y)) _ z :=
    ((hasDerivAt_id' _).fun_neg.mul_const y).exp.const_sub 1
  rw [hder.deriv]
  ring

/-- At fixed time, the depth of the front in the film, measured from the silicon surface, changes with the interlayer thickness at the rate 1 − q1/q2. -/
theorem deriv_front_depth_wrt_interlayer_thickness (q1 q2 b L : ℝ) (hq1 : 0 < q1) (hq2 : 0 < q2) (hb : 0 < b) (hL : 0 < L) :
    deriv (fun b ↦ b + (L - 2 * q1 * b) / (2 * q2)) b = 1 - q1 / q2 := by
  have hder : HasDerivAt (fun b ↦ b + (L - 2 * q1 * b) / (2 * q2)) _ b :=
    (hasDerivAt_id' _).fun_add ((((hasDerivAt_id' _).const_mul (2 * q1)).const_sub L).div_const (2 * q2))
  rw [hder.deriv]
  ring

end FillingOfOxideTrapsByTunnelling
